import Mathlib

/-!
# How the equilibrium yield of solid ammonium bromide depends on gas supply and dissociation constant

In a closed container, NH₃(g) + HBr(g) ⇌ NH₄Br(s) reaches equilibrium. The gases are ideal; the salt is pure, with unit activity and negligible volume. The symbols a and b are the partial pressures of NH₃ and HBr before salt forms, at reference temperature T₁ and volume V₁. The yield xs expresses the salt amount n as a pressure, nRT₁/V₁. At volume fV₁ and temperature tT₁, K is the effective dissociation constant: f²/t² times the product of the equilibrium partial pressures over the salt. At reference conditions K is that product itself.

With salt present, (a − xs)(b − xs) = K. The smaller root is xs = (a + b − √((a − b)² + 4K))/2, which is the yield when ab > K. Then a − xs and b − xs are the leftover NH₃ and HBr, as pressures at reference conditions.
-/

open Real

namespace HowTheEquilibriumYieldOfSolid

/-- For positive a, b and K, the derivative of the yield formula with respect to the initial NH₃ pressure a, at fixed b and K, is (b − xs)/(a + b − 2·xs). This is the leftover HBr divided by the sum of leftover NH₃ and HBr, which is assumed nonzero. -/
theorem yield_slope_in_ammonia_pressure (a b K xs : ℝ) (ha : 0 < a) (hb : 0 < b) (hK : 0 < K) (hne : a + b - 2 * xs ≠ 0)
    (exs : xs = (a + b - √((a - b) ^ 2 + 4 * K)) / 2) :
    deriv (fun a ↦ (a + b - √((a - b) ^ 2 + 4 * K)) / 2) a = (b - xs) / (a + b - 2 * xs) := by
  subst exs
  have hder : HasDerivAt (fun a ↦ (a + b - √((a - b) ^ 2 + 4 * K)) / 2) _ a :=
    (((hasDerivAt_id' _).add_const b).fun_sub (((((hasDerivAt_id' _).sub_const b).fun_pow 2).add_const (4 * K)).sqrt (by positivity))).div_const 2
  rw [hder.deriv]
  grind

/-- For positive a, b and K, the derivative of the yield formula with respect to the initial HBr pressure b, at fixed a and K, is (a − xs)/(a + b − 2·xs). This is the leftover NH₃ divided by the sum of leftover NH₃ and HBr, which is assumed nonzero. -/
theorem yield_slope_in_hydrogen_bromide_pressure (a b K xs : ℝ) (ha : 0 < a) (hb : 0 < b) (hK : 0 < K) (hne : a + b - 2 * xs ≠ 0)
    (exs : xs = (a + b - √((a - b) ^ 2 + 4 * K)) / 2) :
    deriv (fun b ↦ (a + b - √((a - b) ^ 2 + 4 * K)) / 2) b = (a - xs) / (a + b - 2 * xs) := by
  subst exs
  have hder : HasDerivAt (fun b ↦ (a + b - √((a - b) ^ 2 + 4 * K)) / 2) _ b :=
    (((hasDerivAt_id' _).const_add a).fun_sub (((((hasDerivAt_id' _).const_sub a).fun_pow 2).add_const (4 * K)).sqrt (by positivity))).div_const 2
  rw [hder.deriv]
  grind

/-- For positive a, b and K, the derivative of the yield formula with respect to the effective dissociation constant K, at fixed initial pressures a and b, is −1/√((a − b)² + 4K). -/
theorem yield_slope_in_effective_dissociation_constant (a b K : ℝ) (ha : 0 < a) (hb : 0 < b) (hK : 0 < K) (hne : √((a - b) ^ 2 + 4 * K) ≠ 0) :
    deriv (fun K ↦ (a + b - √((a - b) ^ 2 + 4 * K)) / 2) K = (-1) / √((a - b) ^ 2 + 4 * K) := by
  have hder : HasDerivAt (fun K ↦ (a + b - √((a - b) ^ 2 + 4 * K)) / 2) _ K :=
    (((((hasDerivAt_id' _).const_mul 4).const_add ((a - b) ^ 2)).sqrt (by positivity)).const_sub (a + b)).div_const 2
  rw [hder.deriv]
  ring

end HowTheEquilibriumYieldOfSolid
